import Mathlib

/-!
# Ideal Al–Mg–Si liquid: mole fraction of Mg, composition factor and liquidus slope at Mg₂Si

An ideal liquid of Al, Mg and Si can coexist with solid Mg₂Si of fixed composition. R is the gas constant and T the temperature.

In the first theorem, q = RT, and u1, u2, u3 are the chemical potentials of Al, Mg and Si minus their values in the pure liquids at the same temperature and pressure. Z is the sum of exp(uᵢ/q). The function −q ln Z is the minimum over liquid compositions of the molar Gibbs energy minus Σ μᵢxᵢ.

In the second, m = x_Mg/(x_Mg + x_Si), with x_Mg and x_Si the mole fractions in the liquid.

In the third, q = R/L, where L is the constant heat of melting per mole of Mg₂Si formula units, y is the melting temperature of Mg₂Si, and x is the mole fraction of Al in a liquid with Mg:Si = 2:1. Pressure is fixed at the reference value.
-/

open Real

namespace IdealAlMgSiLiquidMole

/-- For the ideal liquid, minus the derivative of −q ln Z with respect to u2, at fixed q, u1 and u3, is exp(u2/q)/Z. This is the mole fraction of Mg in the minimising composition. -/
theorem mg_fraction_from_potential_derivative (q u1 u2 u3 Z : ℝ) (hq : 0 < q) (eZ : Z = exp (u1 / q) + exp (u2 / q) + exp (u3 / q)) :
    -deriv (fun u2 ↦ (-q) * log (exp (u1 / q) + exp (u2 / q) + exp (u3 / q))) u2 = exp (u2 / q) / Z := by
  subst eZ
  have hder : HasDerivAt (fun u2 ↦ (-q) * log (exp (u1 / q) + exp (u2 / q) + exp (u3 / q))) _ u2 :=
    (((((hasDerivAt_id' _).div_const q).exp.const_add (exp (u1 / q))).add_const (exp (u3 / q))).log (by positivity)).const_mul (-q)
  rw [hder.deriv]
  field_simp

/-- The derivative of the composition factor m²(1 − m) with respect to m is m(2 − 3m). -/
theorem deriv_mg_si_composition_factor (m : ℝ) (hm : 0 < m) :
    deriv (fun m ↦ m ^ 2 * (1 - m)) m = m * (2 - 3 * m) := by
  have hder : HasDerivAt (fun m ↦ m ^ 2 * (1 - m)) _ m :=
    ((hasDerivAt_id' _).fun_pow 2).fun_mul ((hasDerivAt_id' _).const_sub 1)
  rw [hder.deriv]
  ring

/-- The liquidus temperature of Mg₂Si, given by 1/(1/y − 3q ln(1 − x)), has the slope −3qy² with respect to the mole fraction x of Al at x = 0. -/
theorem mg2si_liquidus_slope_at_zero_al (q y : ℝ) (hq : 0 < q) (hy : 0 < y) (hne : 1 / y - 3 * q * log (1 - 0) ≠ 0) :
    deriv (fun x ↦ 1 / (1 / y - 3 * q * log (1 - x))) 0 = (-3) * q * y ^ 2 := by
  have hder : HasDerivAt (fun x ↦ 1 / (1 / y - 3 * q * log (1 - x))) _ 0 :=
    (hasDerivAt_const _ 1).fun_div (((((hasDerivAt_id' _).const_sub 1).log (by positivity)).const_mul (3 * q)).const_sub (1 / y)) (by positivity)
  rw [hder.deriv]
  norm_num

end IdealAlMgSiLiquidMole
